import Mathlib

/-!
# Silicon consumption in the displacement growth of a metal from its hexafluoride

Gaseous MF₆ is reduced by a silicon layer of thickness L: MF₆ + (6/y) Si → M + (6/y) SiF_y. Metal film (thickness w) and consumed silicon are void-free slabs of equal area, with molar volumes Vm and Vs. The consumption ratio, silicon thickness consumed per metal thickness grown, is r = (6/y)·Vs/Vm; r₄ is its value for SiF₄.

When SiF₂ and SiF₄ form together, fr is the fraction of fluorine leaving as SiF₂, xx is the mole fraction of SiF₂ among these fluorides, and r = r₄(1 + fr).

With steady diffusion through the film (diffusivity D) and first-order reaction at the buried interface (rate constant k), both independent of the product, growth time is proportional to w/k + w²/(2D). Silicon runs out at w = L/r; u = kL/(2Dr₄) is the quadratic term divided by the linear one at w = L/r₄.
-/

open Real

namespace SiliconConsumptionInTheDisplacementGrowth

/-- With δ = (r − 1)·w the recess of the metal surface below the initial silicon surface, 6·(Vs/Vm)·w/(w + δ) equals y, the number of fluorine atoms per product molecule. -/
theorem fluorine_number_from_thickness_and_recess (y Vs Vm w : ℝ) (hy : 0 < y) (hVs : 0 < Vs) (hVm : 0 < Vm) (hw : 0 < w)
    (hne : w + (6 / y * Vs / Vm - 1) * w ≠ 0) :
    6 * (Vs / Vm) * w / (w + (6 / y * Vs / Vm - 1) * w) = y := by
  field_simp
  ring

/-- The 6·fr/2 moles of SiF₂ and 6(1 − fr)/4 moles of SiF₄ formed per mole of metal add up to (3/2)(1 + fr), the moles of silicon consumed. -/
theorem total_silicon_fluoride_per_mole_of_metal (fr : ℝ) (hfr : 0 < fr) :
    6 * fr / 2 + 6 * (1 - fr) / 4 = 3 / 2 * (1 + fr) := by
  ring

/-- The amount of SiF₂ divided by the total amount of SiF₂ and SiF₄ equals 2·fr/(1 + fr). -/
theorem difluoride_mole_fraction_from_fluorine_fraction (fr : ℝ) (hfr : 0 < fr) (hne : 6 * fr / 2 + 6 * (1 - fr) / 4 ≠ 0) :
    6 * fr / 2 / (6 * fr / 2 + 6 * (1 - fr) / 4) = 2 * fr / (1 + fr) := by
  grind

/-- At the SiF₂ mole fraction 2·fr/(1 + fr), the mean number of fluorine atoms per molecule in the mixture of SiF₂ and SiF₄ is 4/(1 + fr). -/
theorem mean_fluorine_number_of_mixture (fr : ℝ) (hfr : 0 < fr) :
    2 * (2 * fr / (1 + fr)) + 4 * (1 - 2 * fr / (1 + fr)) = 4 / (1 + fr) := by
  field_simp
  ring

/-- For the SiF₂ mole fraction xx = 2·fr/(1 + fr), the expression 2/(2 − xx) equals 1 + fr, the consumption ratio of the mixture in units of r₄. -/
theorem consumption_factor_in_terms_of_mole_fraction (fr : ℝ) (hfr : 0 < fr) (hne : 2 - 2 * fr / (1 + fr) ≠ 0) :
    2 / (2 - 2 * fr / (1 + fr)) = 1 + fr := by
  field_simp
  ring

/-- In units of r₄, the mole-fraction-weighted average of the consumption ratios for SiF₄ (1) and SiF₂ (2), minus the mixture's ratio 2/(2 − xx), equals xx(1 − xx)/(2 − xx). -/
theorem error_of_mole_fraction_weighted_consumption_ratio (xx : ℝ) (hxx : 0 < xx) (hne : 2 - xx ≠ 0) :
    1 - xx + 2 * xx - 2 / (2 - xx) = xx * (1 - xx) / (2 - xx) := by
  field_simp
  ring

/-- The time to exhaust the silicon with SiF₂ as the product divided by that with SiF₄, given by (1/2 + u/4)/(1 + u), equals 1/4 + 1/(4(1 + u)). -/
theorem exhaustion_time_ratio_difluoride_to_tetrafluoride (u : ℝ) (hu : 0 < u) :
    (1 / 2 + u / 4) / (1 + u) = 1 / 4 + 1 / (4 * (1 + u)) := by
  field_simp
  ring

end SiliconConsumptionInTheDisplacementGrowth
